import Mathlib

/-!
# Fermions on equally spaced levels: a two-particle partition function and a sum of ground-state energies

Non-interacting fermions occupy levels with energies 0, ε, 2ε, …, where ε > 0. Each level holds at most one fermion of a given spin direction.

In the first theorem, two fermions of one spin direction occupy four levels at temperature T > 0, and u = exp(−ε/(k_B·T)) is the Boltzmann factor of one level spacing. The six states have energies ε, 2ε, 3ε, 3ε, 4ε and 5ε. The sum of their weights is the canonical partition function.

In the second theorem, a model metal grain has one such ladder per spin direction, without pairing or spin-dependent energy. Here a is half the number of electrons and b is the total spin projection in units of ħ, so a + b electrons have spin up and a − b have spin down. The ground-state energy of N fermions of one spin direction is ε·N(N − 1)/2.
-/

open Real

namespace FermionsOnEquallySpacedLevelsA

/-- For u > 0 with (1 − u)(1 − u²) ≠ 0, the sum of Boltzmann weights of two fermions on four levels, u(1 + u + 2u² + u³ + u⁴), equals u(1 − u³)(1 − u⁴)/((1 − u)(1 − u²)). -/
theorem two_fermion_four_level_boltzmann_sum_eq_quotient (u : ℝ) (hu : 0 < u) (hne : (1 - u) * (1 - u ^ 2) ≠ 0) :
    u * (1 + u + 2 * u ^ 2 + u ^ 3 + u ^ 4) = u * (1 - u ^ 3) * (1 - u ^ 4) / ((1 - u) * (1 - u ^ 2)) := by
  grind

/-- For positive a and b, the expressions (a + b)(a + b − 1)/2 and (a − b)(a − b − 1)/2 for the ground-state energies of the spin-up and spin-down electrons, in units of ε, add up to a(a − 1) + b². -/
theorem spin_up_and_spin_down_ground_energies_sum (a b : ℝ) (ha : 0 < a) (hb : 0 < b) :
    (a + b) * (a + b - 1) / 2 + (a - b) * (a - b - 1) / 2 = a * (a - 1) + b ^ 2 := by
  ring

end FermionsOnEquallySpacedLevelsA
